import Mathlib

/-!
# Magnetic-dipole line strengths in a ³Σ molecule

A ³Σ molecule (spin S = 1, rotation N, J = N + S) has magnetic moment −2μ_B S. Strengths are squared moment matrix elements, summed over sublevels and directions, in units of μ_B². At fixed N, written n, Splus and Sminus are the strengths of the lines from J = N to J = N+1 and J = N−1; Szero is the total diagonal (non-resonant) strength.

With rotational constant B and spin-spin constant λ, states N = J−1 and N = J+1 of equal J, written j, mix by an angle θ; N = J stays unmixed. For small λ/B, sin²θ ≈ (λ/B)² j(j+1)/(2j+1)⁴. A ΔN = 2 line from a mixed to an unmixed level borrows sin²θ times a fixed-N line strength. These formulas are premises; the theorems are algebraic identities for positive real n and j.
-/

open Real

namespace MagneticDipoleLineStrengthsInA

/-- The diagonal strengths 4(n+2)(2n+3)/(n+1), 4(2n+1)/[n(n+1)] and 4(n−1)(2n−1)/n of the levels J = N+1, N and N−1 add up to Szero = 8(n²+n+1)(2n+1)/[n(n+1)]. -/
theorem diagonal_strengths_sum_to_nonresonant_strength (n Szero : ℝ) (hn : 0 < n)
    (eSzero : Szero = 8 * (n ^ 2 + n + 1) * (2 * n + 1) / (n * (n + 1))) :
    4 * ((n + 2) * (2 * n + 3) / (n + 1) + (2 * n + 1) / (n * (n + 1)) + (n - 1) * (2 * n - 1) / n) = Szero := by
  subst eSzero
  field_simp
  ring

/-- The two fine-structure strengths Splus and Sminus, each counted twice, and the non-resonant strength Szero add up to 24(2n+1). -/
theorem fixed_rotation_strengths_satisfy_sum_rule (n Sminus Splus Szero : ℝ) (hn : 0 < n)
    (eSminus : Sminus = 4 * (n + 1) * (2 * n - 1) / n)
    (eSplus : Splus = 4 * n * (2 * n + 3) / (n + 1))
    (eSzero : Szero = 8 * (n ^ 2 + n + 1) * (2 * n + 1) / (n * (n + 1))) :
    2 * (Splus + Sminus) + Szero = 24 * (2 * n + 1) := by
  subst eSzero eSplus eSminus
  field_simp
  ring

/-- The weak-mixing coefficient j(j+1)/(2j+1)⁴ of sin²θ times 4(j+2)(2j+1)/(j+1), which is Sminus at N = j+1, equals 4j(j+2)/(2j+1)³. This is the coefficient of (λ/B)² in the strength of the line from the lower mixed state to the unmixed level N = J = j+1. -/
theorem lower_state_borrowed_strength_coefficient (j : ℝ) (hj : 0 < j) :
    j * (j + 1) / (2 * j + 1) ^ 4 * 4 * (j + 2) * (2 * j + 1) / (j + 1) = 4 * j * (j + 2) / (2 * j + 1) ^ 3 := by
  field_simp

/-- The fine-structure strength Splus = 4N(2N+3)/(N+1), evaluated at N = j−1, equals 4(j−1)(2j+1)/j. -/
theorem plus_line_strength_at_rotation_j_minus_one (j : ℝ) (hj : 0 < j) (hne : j - 1 + 1 ≠ 0) :
    4 * (j - 1) * (2 * (j - 1) + 3) / (j - 1 + 1) = 4 * (j - 1) * (2 * j + 1) / j := by
  ring

/-- The weak-mixing coefficient j(j+1)/(2j+1)⁴ of sin²θ times 4(j−1)(2j+1)/j equals 4(j−1)(j+1)/(2j+1)³. For j ≥ 2, this is the coefficient of (λ/B)² in the strength of the line from the upper mixed state to the unmixed level N = J = j−1. -/
theorem upper_state_borrowed_strength_coefficient (j : ℝ) (hj : 0 < j) :
    j * (j + 1) / (2 * j + 1) ^ 4 * 4 * (j - 1) * (2 * j + 1) / j = 4 * (j - 1) * (j + 1) / (2 * j + 1) ^ 3 := by
  field_simp

end MagneticDipoleLineStrengthsInA
